import Mathlib

/-!
# Pressure Shift of the White–Grey Tin Equilibrium

White and grey tin share one temperature T and one hydrostatic pressure, which exceeds a reference pressure by P. Interface and shear strain energies are left out. Tr is the equilibrium temperature at the reference pressure, and qr is the heat released per mole of grey tin formed from white tin at Tr and the reference pressure.

Hw and Sw are the molar enthalpy and entropy of white tin at Tr and the reference pressure. Vw is the molar volume of white tin, and dV is the molar volume of grey tin minus that of white tin. Both are taken as constant. Cp is the constant molar heat capacity at constant pressure, equal for both phases. Gg and Gw are the molar Gibbs energies of grey and white tin at T and P. Tline = Tr · (1 − P · dV / qr) is the equilibrium temperature at excess pressure P.
-/

open Real

namespace PressureShiftOfTheWhiteGrey

/-- The molar Gibbs energy of grey tin minus that of white tin is qr · (T − Tr) / Tr + P · dV. -/
theorem gibbs_difference_from_temperature_and_excess_pressure (T P Tr qr dV Cp Hw Sw Vw Gg Gw : ℝ) (hT : 0 < T) (hP : 0 < P) (hTr : 0 < Tr)
    (hqr : 0 < qr) (hdV : 0 < dV) (hCp : 0 < Cp) (hHw : 0 < Hw) (hSw : 0 < Sw) (hVw : 0 < Vw)
    (eGg : Gg = Hw - qr + Cp * (T - Tr) - T * (Sw - qr / Tr + Cp * log (T / Tr)) + (Vw + dV) * P)
    (eGw : Gw = Hw + Cp * (T - Tr) - T * (Sw + Cp * log (T / Tr)) + Vw * P) :
    Gg - Gw = qr * (T - Tr) / Tr + P * dV := by
  subst eGw eGg
  field_simp
  ring

/-- The molar Gibbs energy of grey tin minus that of white tin equals qr / Tr times T − Tline, the temperature minus the equilibrium temperature at the same excess pressure. -/
theorem gibbs_difference_via_equilibrium_temperature (T P Tr qr dV Cp Hw Sw Vw Gg Gw Tline : ℝ) (hT : 0 < T) (hP : 0 < P) (hTr : 0 < Tr)
    (hqr : 0 < qr) (hdV : 0 < dV) (hCp : 0 < Cp) (hHw : 0 < Hw) (hSw : 0 < Sw) (hVw : 0 < Vw)
    (eGg : Gg = Hw - qr + Cp * (T - Tr) - T * (Sw - qr / Tr + Cp * log (T / Tr)) + (Vw + dV) * P)
    (eGw : Gw = Hw + Cp * (T - Tr) - T * (Sw + Cp * log (T / Tr)) + Vw * P)
    (eTline : Tline = Tr * (1 - P * dV / qr)) :
    Gg - Gw = qr / Tr * (T - Tline) := by
  subst eTline eGw eGg
  field_simp
  ring

/-- At the temperature Tline, the difference between the molar Gibbs energies of grey and white tin is zero. -/
theorem gibbs_difference_zero_at_equilibrium_temperature (P Tr qr dV Cp Hw Sw Vw Tline : ℝ) (hP : 0 < P) (hTr : 0 < Tr) (hqr : 0 < qr)
    (hdV : 0 < dV) (hCp : 0 < Cp) (hHw : 0 < Hw) (hSw : 0 < Sw) (hVw : 0 < Vw)
    (eTline : Tline = Tr * (1 - P * dV / qr)) :
    Hw - qr + Cp * (Tline - Tr) - Tline * (Sw - qr / Tr + Cp * log (Tline / Tr)) + (Vw + dV) * P - (Hw + Cp * (Tline - Tr) - Tline * (Sw + Cp * log (Tline / Tr)) + Vw * P) = 0 := by
  subst eTline
  field_simp
  ring

/-- The derivative of the equilibrium temperature with respect to the excess pressure P is −Tline · dV / (qr − P · dV), provided that qr − P · dV is not zero. -/
theorem equilibrium_temperature_clapeyron_slope (P Tr qr dV Tline : ℝ) (hP : 0 < P) (hTr : 0 < Tr) (hqr : 0 < qr) (hdV : 0 < dV)
    (hne : qr - P * dV ≠ 0) (eTline : Tline = Tr * (1 - P * dV / qr)) :
    deriv (fun P ↦ Tr * (1 - P * dV / qr)) P = (-Tline) * dV / (qr - P * dV) := by
  subst eTline
  have hder : HasDerivAt (fun P ↦ Tr * (1 - P * dV / qr)) _ P :=
    ((((hasDerivAt_id' _).mul_const dV).div_const qr).const_sub 1).const_mul Tr
  rw [hder.deriv]
  grind

end PressureShiftOfTheWhiteGrey
